import Mathlib

/-!
# Difference quotients of a σ-band energy in MgB₂

In the boron nets of MgB₂, a zone-centre E₂g displacement moves the two boron atoms of a cell by u/2 each, in opposite directions along one B–B bond, so that this bond lengthens by u. The energy of a σ-band state at fixed wave vector is assumed to be a cubic polynomial in u, and the energies carry no numerical error here. f0 is the energy at u = 0; gs, ss and tr are the first, second and third derivatives of the energy with respect to u at u = 0. Thus gs is the diagonal electron-phonon vertex per unit change in the length of this bond. The step x is a positive value of u, and p is the energy at u = x.
-/

open Real

namespace DifferenceQuotientsOfABandEnergy

/-- The central difference quotient of the band energy, taken between bond length changes −x and x, equals the first derivative gs plus tr·x²/6. -/
theorem central_quotient_of_cubic_band_energy (x f0 gs ss tr p : ℝ) (hx : 0 < x)
    (ep : p = f0 + gs * x + ss * x ^ 2 / 2 + tr * x ^ 3 / 6) :
    (p - (f0 + gs * (-x) + ss * (-x) ^ 2 / 2 + tr * (-x) ^ 3 / 6)) / (2 * x) = gs + tr * x ^ 2 / 6 := by
  subst ep
  field_simp
  ring

/-- The forward difference quotient of the band energy, taken between bond length changes 0 and x, equals the first derivative gs plus ss·x/2 + tr·x²/6. -/
theorem forward_quotient_of_cubic_band_energy (x f0 gs ss tr p : ℝ) (hx : 0 < x)
    (ep : p = f0 + gs * x + ss * x ^ 2 / 2 + tr * x ^ 3 / 6) :
    (p - (f0 + gs * 0 + ss * 0 ^ 2 / 2 + tr * 0 ^ 3 / 6)) / x = gs + ss * x / 2 + tr * x ^ 2 / 6 := by
  subst ep
  field_simp
  ring

end DifferenceQuotientsOfABandEnergy
